import Mathlib

/-!
# Grote-Hynes growth rate at a parabolic barrier in a Maxwell fluid

A bead of mass m sits atop a parabolic barrier of stiffness k_b in a Maxwell fluid with one relaxation time τ. In creeping flow the friction kernel per unit mass is exponential, with area γ. The mean displacement grows at the positive rate λ solving the Grote-Hynes equation λ² + λγ/(1 + λτ) = ω_b², where ω_b² = k_b/m.

In the theorems, t is τ, g is γ, w is ω_b, x is a positive trial rate (not a position), and l is a positive rate standing for λ. The ratio r = γ/(τω_b²) compares the stiffness of the fluid's elastic cage with k_b. For r > 1 the caging rate is λ_c = ω_b²/(γ − ω_b²τ) = 1/(τ(r − 1)), and λ lies between λ_c/(1 + ε) and λ_c, where ε = λ_c(1 + λ_cτ)/(γ − ω_b²τ).
-/

open Real

namespace GroteHynesGrowthRateAtA

/-- At a positive rate x, the difference x² + xγ/(1 + xτ) − ω_b² between the two sides of the Grote-Hynes equation, multiplied by 1 + xτ, equals the cubic τx³ + x² + (γ − ω_b²τ)x − ω_b². -/
theorem grote_hynes_residual_times_factor_eq_cubic (x g t w : ℝ) (hx : 0 < x) (hg : 0 < g) (ht : 0 < t) (hw : 0 < w) :
    (x ^ 2 + x * g / (1 + x * t) - w ^ 2) * (1 + x * t) = t * x ^ 3 + x ^ 2 + (g - w ^ 2 * t) * x - w ^ 2 := by
  field_simp
  ring

/-- For r ≠ 1, the correction ε = λ_c(1 + λ_cτ)/(γ − ω_b²τ), written with λ_c = 1/(τ(r − 1)) and γ − ω_b²τ = ω_b²τ(r − 1), equals r/((r − 1)³ω_b²τ²). -/
theorem caging_correction_in_terms_of_stiffness_ratio (t w r : ℝ) (ht : 0 < t) (hw : 0 < w) (hr : 0 < r) (hne : w ^ 2 * t * (r - 1) ≠ 0)
    (hne1 : t * (r - 1) ≠ 0) (hne2 : r - 1 ≠ 0) (hne3 : (r - 1) ^ 3 * w ^ 2 * t ^ 2 ≠ 0) :
    1 / (t * (r - 1)) * (1 + 1 / (r - 1)) / (w ^ 2 * t * (r - 1)) = r / ((r - 1) ^ 3 * w ^ 2 * t ^ 2) := by
  field_simp
  ring

/-- For positive x and λ, the product (x − λ)(x² + (λ + 1/τ)x + ω_b²/(τλ)) equals (x² − ω_b²)(x + 1/τ) + x(ω_b² − λ²)(λ + 1/τ)/λ. The latter is the Grote-Hynes cubic divided by τ, with γ/τ written as (ω_b² − λ²)(λ + 1/τ)/λ, its value when λ is a root. -/
theorem grote_hynes_cubic_factorization (x t w l : ℝ) (hx : 0 < x) (ht : 0 < t) (hw : 0 < w) (hl : 0 < l) :
    (x - l) * (x ^ 2 + (l + 1 / t) * x + w ^ 2 / (t * l)) = (x ^ 2 - w ^ 2) * (x + 1 / t) + (w ^ 2 - l ^ 2) * (l + 1 / t) / l * x := by
  field_simp
  ring

end GroteHynesGrowthRateAtA
